import Mathlib

/-!
# Temperature dependence of oxide etching by adsorbed HF

HF molecules arrive at an oxide surface with flux Js and stick on empty sites (Nn sites per area). Adsorbed molecules react or desorb with first-order Arrhenius rate constants kr, kd and barriers Ers, Eds, respectively; gs is the desorption prefactor divided by the reaction prefactor. Barriers, prefactors and flux are temperature-independent. With t = k_BT (an energy) and b = 1/t, the reaction probability is p = kr/(kr+kd) = 1/(1+gs·exp(b(Ers−Eds))); x = b(Eds−Ers). The steady-state coverage is θ = Js/(Js+Nn(kr+kd)), and the HF consumption rate per area is r = Nn·kr·θ. The apparent activation energy of X is −∂(ln X)/∂b. For a deep hole with non-consuming sidewalls and negligible coverage, Ks is the probability of passing from either end to the other, ps is p at the bottom, and w is the bottom flux divided by the flux at the mouth.
-/

open Real

namespace TemperatureDependenceOfOxideEtchingBy

/-- The steady-state consumption rate Nn·kr·θ equals the flux that meets empty sites, (1 − θ)·Js, times the reaction probability p. -/
theorem consumption_rate_eq_sticking_flux_mul_reaction_probability (kr kd Js Nn : ℝ) (hkr : 0 < kr) (hkd : 0 < kd) (hJs : 0 < Js) (hNn : 0 < Nn) :
    Nn * kr * Js / (Js + Nn * (kr + kd)) = (1 - Js / (Js + Nn * (kr + kd))) * Js * kr / (kr + kd) := by
  field_simp
  ring

/-- The apparent activation energy of the reaction probability, −∂(ln p)/∂b, equals (1 − p)(Ers − Eds). -/
theorem apparent_activation_energy_of_reaction_probability (b gs Ers Eds : ℝ) (hb : 0 < b) (hgs : 0 < gs) (hErs : 0 < Ers) (hEds : 0 < Eds) :
    -deriv (fun b ↦ log (1 / (1 + gs * exp (b * (Ers - Eds))))) b = (1 - 1 / (1 + gs * exp (b * (Ers - Eds)))) * (Ers - Eds) := by
  have hder : HasDerivAt (fun b ↦ log (1 / (1 + gs * exp (b * (Ers - Eds))))) _ b :=
    ((hasDerivAt_const _ 1).fun_div ((((hasDerivAt_id' _).mul_const (Ers - Eds)).exp.const_mul gs).const_add 1) (by positivity)).log (by positivity)
  rw [hder.deriv]
  field_simp
  ring

/-- Written in terms of the thermal energy t, the apparent activation energy of the reaction probability, t²·∂(ln p)/∂t, equals (1 − p)(Ers − Eds). -/
theorem apparent_activation_energy_from_thermal_energy_derivative (t gs Ers Eds : ℝ) (ht : 0 < t) (hgs : 0 < gs) (hErs : 0 < Ers) (hEds : 0 < Eds) :
    t ^ 2 * deriv (fun t ↦ log (1 / (1 + gs * exp ((Ers - Eds) / t)))) t = (1 - 1 / (1 + gs * exp ((Ers - Eds) / t))) * (Ers - Eds) := by
  have hder : HasDerivAt (fun t ↦ log (1 / (1 + gs * exp ((Ers - Eds) / t)))) _ t :=
    ((hasDerivAt_const _ 1).fun_div ((((hasDerivAt_const _ (Ers - Eds)).fun_div (hasDerivAt_id' _) (by positivity)).exp.const_mul gs).const_add 1) (by positivity)).log (by positivity)
  rw [hder.deriv]
  field_simp
  ring

/-- At fixed temperature, desorption barrier and prefactor ratio, the derivative of ln p with respect to the reaction barrier Ers is −b(1 − p). -/
theorem log_reaction_probability_deriv_reaction_barrier (b gs Ers Eds : ℝ) (hb : 0 < b) (hgs : 0 < gs) (hErs : 0 < Ers) (hEds : 0 < Eds) :
    deriv (fun Ers ↦ log (1 / (1 + gs * exp (b * (Ers - Eds))))) Ers = (-b) * (1 - 1 / (1 + gs * exp (b * (Ers - Eds)))) := by
  have hder : HasDerivAt (fun Ers ↦ log (1 / (1 + gs * exp (b * (Ers - Eds))))) _ Ers :=
    ((hasDerivAt_const _ 1).fun_div (((((hasDerivAt_id' _).sub_const Eds).const_mul b).exp.const_mul gs).const_add 1) (by positivity)).log (by positivity)
  rw [hder.deriv]
  field_simp
  ring

/-- For x > 0 and p = 1/(1 + gs·exp(−x)), the product x(1 − p), which is −b times the apparent activation energy of p, equals gs·x/(exp(x) + gs). -/
theorem scaled_activation_energy_closed_form (gs x : ℝ) (hgs : 0 < gs) (hx : 0 < x) :
    x * (1 - 1 / (1 + gs * exp (-x))) = gs * x / (exp x + gs) := by
  simp only [Real.exp_add, Real.exp_sub, Real.exp_neg]
  field_simp
  ring

/-- The reciprocal of the steady-state consumption rate r is the sum of the reciprocals of the supply-limited rate p·Js and the full-surface rate Nn·kr. -/
theorem inverse_consumption_rate_eq_supply_term_add_reaction_term (kr kd Js Nn : ℝ) (hkr : 0 < kr) (hkd : 0 < kd) (hJs : 0 < Js) (hNn : 0 < Nn) :
    (Js + Nn * (kr + kd)) / (Nn * kr * Js) = (kr + kd) / (kr * Js) + 1 / (Nn * kr) := by
  field_simp
  ring

/-- At the steady-state coverage, the weighted sum (1 − θ)(1 − p)(Ers − Eds) + θ·Ers, the expression for the apparent activation energy of r, equals θ·[Ers − Nn·kd·(Eds − Ers)/Js]. -/
theorem coverage_weighted_activation_energy_factors (kr kd Ers Eds Js Nn : ℝ) (hkr : 0 < kr) (hkd : 0 < kd) (hErs : 0 < Ers) (hEds : 0 < Eds)
    (hJs : 0 < Js) (hNn : 0 < Nn) :
    (1 - Js / (Js + Nn * (kr + kd))) * (1 - kr / (kr + kd)) * (Ers - Eds) + Ers * Js / (Js + Nn * (kr + kd)) = Js / (Js + Nn * (kr + kd)) * (Ers - Nn * kd * (Eds - Ers) / Js) := by
  field_simp
  ring

/-- The flux ratio w = Ks/(Ks + (1 − Ks)·ps) satisfies the balance of fresh and returning molecules at the bottom of the hole, Ks + (1 − Ks)(1 − ps)·w = w. -/
theorem hole_flux_ratio_satisfies_balance (Ks ps : ℝ) (hKs : 0 < Ks) (hps : 0 < ps) (hne : Ks + (1 - Ks) * ps ≠ 0) :
    Ks + (1 - Ks) * (1 - ps) * Ks / (Ks + (1 - Ks) * ps) = Ks / (Ks + (1 - Ks) * ps) := by
  field_simp
  ring

/-- With w = Ks/(Ks + (1 − Ks)·ps), the bottom rate per unit flux at the mouth is ps·w. Its logarithmic sensitivity to the reaction probability at fixed Ks, ps·∂ln(ps·w)/∂ps, equals w. -/
theorem hole_bottom_rate_log_sensitivity_eq_flux_ratio (Ks ps : ℝ) (hKs : 0 < Ks) (hps : 0 < ps) (hne : Ks + (1 - Ks) * ps ≠ 0) :
    ps * deriv (fun ps ↦ log (ps * Ks / (Ks + (1 - Ks) * ps))) ps = Ks / (Ks + (1 - Ks) * ps) := by
  have hder : HasDerivAt (fun ps ↦ log (ps * Ks / (Ks + (1 - Ks) * ps))) _ ps :=
    (((hasDerivAt_id' _).mul_const Ks).fun_div (((hasDerivAt_id' _).const_mul (1 - Ks)).const_add Ks) hne).log (by positivity)
  rw [hder.deriv]
  field_simp
  ring

end TemperatureDependenceOfOxideEtchingBy
